import Mathlib

/-!
# Equilibrium segregation of dilute phosphorus between SiGe and Si

Phosphorus ions and electrons are in equilibrium across the interface between a SiGe layer (1) and a Si layer (2) at uniform temperature. Phosphorus is the sole dopant, dilute, fully ionized and singly positive. Electrons and holes obey Boltzmann statistics, and doping changes neither the intrinsic carrier concentrations nᵢ₁, nᵢ₂ nor the ion's standard chemical potentials. C₁, C₂ are the donor concentrations and n₁, n₂ the electron concentrations in the neutral regions away from the interface.

m is the low-doping limit of C₁/C₂, and r = nᵢ₁/nᵢ₂. The scaled electron concentrations are us = n₁/nᵢ₁ and vs = n₂/nᵢ₂, with s = vs − 1. ks is the ratio C₁/C₂, and w = (n₂/nᵢ₂)².
-/

open Real

namespace EquilibriumSegregationOfDilutePhosphorusBetween

/-- With us = √(1 + (m/r)(vs² − 1)), the donor ratio C₁/C₂ that charge neutrality gives from the electron concentrations in the two layers equals m·vs/us. -/
theorem neutrality_ratio_eq_segregation_ratio (m r s vs us ks : ℝ) (hm : 0 < m) (hr : 0 < r) (hs : 0 < s) (hne : us ≠ 0)
    (hne1 : vs - 1 / vs ≠ 0) (evs : vs = 1 + s) (eus : us = √(1 + m / r * (vs ^ 2 - 1)))
    (eks : ks = m * vs / us) :
    r * (us - 1 / us) / (vs - 1 / vs) = ks := by
  subst eks eus evs
  grind

/-- The derivative of the squared donor ratio (C₁/C₂)² = m²w/(1 + (m/r)(w − 1)) with respect to w is m²(1 − m/r)/(1 + (m/r)(w − 1))². -/
theorem deriv_sq_segregation_ratio (m r w : ℝ) (hm : 0 < m) (hr : 0 < r) (hw : 0 < w) (hne : 1 + m / r * (w - 1) ≠ 0)
    (hne1 : (1 + m / r * (w - 1)) ^ 2 ≠ 0) :
    deriv (fun w ↦ m ^ 2 * w / (1 + m / r * (w - 1))) w = m ^ 2 * (1 - m / r) / (1 + m / r * (w - 1)) ^ 2 := by
  have hder : HasDerivAt (fun w ↦ m ^ 2 * w / (1 + m / r * (w - 1))) _ w :=
    ((hasDerivAt_id' _).const_mul (m ^ 2)).fun_div ((((hasDerivAt_id' _).sub_const 1).const_mul (m / r)).const_add 1) hne
  rw [hder.deriv]
  ring

end EquilibriumSegregationOfDilutePhosphorusBetween
